import Mathlib

/-!
# Trapped-charge centroid in a gate insulator on SiC

Charge trapped in a gate insulator on SiC is located from shifts of the insulator voltage at constant current, with electrons injected from either side. The current density is A f² exp(−B/f) (Fowler–Nordheim), where f is the field magnitude at the cathode and A and B are positive constants.

The insulator is Al₂O₃ of thickness t at the gate, followed by SiO₂. Equivalent lengths are physical lengths multiplied, layer by layer, by the SiO₂ permittivity over the local permittivity; k1 is this ratio in Al₂O₃. Two equal charge sheets lie at physical distance a on either side of the internal interface.

The equivalent thickness of the insulator is d. The magnitudes of the shifts are p for injection from the semiconductor and g for injection from the gate, and q is the size of a reading error. For trapped charge of one sign, the equivalent distance of its centroid from the gate is d p/(p + g).
-/

open Real

namespace TrappedChargeCentroidInAGate

/-- The derivative of the Fowler–Nordheim current density A f² exp(−B/f) with respect to the cathode field magnitude f is A (2f + B) exp(−B/f). -/
theorem deriv_fowler_nordheim_current_wrt_cathode_field (A B f : ℝ) (hA : 0 < A) (hB : 0 < B) (hf : 0 < f) :
    deriv (fun f ↦ A * f ^ 2 * exp ((-B) / f)) f = A * (2 * f + B) * exp ((-B) / f) := by
  have hder : HasDerivAt (fun f ↦ A * f ^ 2 * exp ((-B) / f)) _ f :=
    (((hasDerivAt_id' _).fun_pow 2).const_mul A).fun_mul ((hasDerivAt_const _ (-B)).fun_div (hasDerivAt_id' _) (by positivity)).exp
  rw [hder.deriv]
  field_simp
  ring

/-- The mean of the equivalent positions of two equal charge sheets, one at distance a on each side of the Al₂O₃/SiO₂ interface, equals the equivalent position k1 t of the interface plus a (1 − k1)/2. -/
theorem equivalent_centroid_of_two_sheets_astride_interface (k1 t a : ℝ) (hk1 : 0 < k1) (ht : 0 < t) (ha : 0 < a) :
    k1 * (t - a) / 2 + (k1 * t + a) / 2 = k1 * t + a * (1 - k1) / 2 := by
  ring

/-- If the shift for semiconductor injection is read too large by q and the shift for gate injection too small by q, the calculated equivalent distance of the centroid from the gate increases by d q/(p + g). -/
theorem centroid_change_for_opposite_reading_errors (d p g q : ℝ) (hd : 0 < d) (hp : 0 < p) (hg : 0 < g) (hq : 0 < q)
    (hne : p + q + (g - q) ≠ 0) :
    d * (p + q) / (p + q + (g - q)) - d * p / (p + g) = d * q / (p + g) := by
  ring

end TrappedChargeCentroidInAGate
